import Mathlib

/-!
# Limiting thickness of a porous stain film on silicon dissolved at its top

A flat porous stain film on p+ silicon in HF-rich hydrofluoric, nitric and acetic acid grows at its inner front while its top recedes at constant speed u. The limiting oxidant has concentration c0 at the top and diffuses, with effective diffusivity D, across the film of thickness L in a stationary linear profile. It is consumed only at the front, at a rate per area equal to k times its concentration there. Its flux is then J = D·c0/(L + D/k). With N oxidant molecules consumed per film volume, K = D·c0/N and the length l = D/k give the front speed K/(L + l). A film of thickness x therefore changes its thickness at the rate K/(x + l) − u. This rate vanishes at L* = K/u − l, the stationary thickness, which is positive when K > u·l.
-/

open Real

namespace LimitingThicknessOfAPorousStain

/-- For the flux J = D·c0/(L + D/k), the oxidant concentration left at the front after diffusion across the film, c0 − J·L/D, equals the concentration J/k at which the front reaction consumes that flux. -/
theorem stationary_flux_matches_diffusion_and_front_reaction (D c0 k L : ℝ) (hD : 0 < D) (hc0 : 0 < c0) (hk : 0 < k) (hL : 0 < L) :
    c0 - D * c0 / (L + D / k) * L / D = D * c0 / (L + D / k) / k := by
  field_simp
  ring

/-- The derivative of the net growth rate K/(x + l) − u with respect to the thickness x, taken at the stationary thickness x = K/u − l, is −u²/K. -/
theorem growth_rate_slope_at_stationary_thickness (K l u : ℝ) (hK : 0 < K) (hl : 0 < l) (hu : 0 < u) (hne : K / u - l + l ≠ 0) :
    deriv (fun x ↦ K / (x + l) - u) (K / u - l) = (-u ^ 2) / K := by
  have hder : HasDerivAt (fun x ↦ K / (x + l) - u) _ (K / u - l) :=
    ((hasDerivAt_const _ K).fun_div ((hasDerivAt_id' _).add_const l) (by positivity)).sub_const u
  rw [hder.deriv]
  grind

/-- At fixed K and l, the derivative of the stationary thickness K/u − l with respect to the recession speed u of the top is −K/u². -/
theorem stationary_thickness_derivative_wrt_top_speed (K l u : ℝ) (hK : 0 < K) (hl : 0 < l) (hu : 0 < u) :
    deriv (fun u ↦ K / u - l) u = (-K) / u ^ 2 := by
  have hder : HasDerivAt (fun u ↦ K / u - l) _ u :=
    ((hasDerivAt_const _ K).fun_div (hasDerivAt_id' _) (by positivity)).sub_const l
  rw [hder.deriv]
  ring

end LimitingThicknessOfAPorousStain
